import Mathlib

/-!
# Gain from NaCl in the growth of NbSe₂: diffusion and surface reaction in series

NbSe₂ grows from Nb₂O₅ with added NaCl. In the model, a niobium precursor diffuses steadily across a boundary layer, then reacts irreversibly on the substrate with first-order rate constant ks; salt only multiplies ks by ss. The growth rate is proportional to the flux, cs/(1/ks + 1/hs) without salt, where cs is the precursor density at the layer's outer edge and hs the transport coefficient (diffusion coefficient over layer thickness). The gain is salted over salt-free flux; ds = ks/hs is the salt-free Damköhler number. The gas share of the total resistance is ds/(1+ds) without salt and ss·ds/(1+ss·ds) with it. When pressure ps (at fixed molar flow) or distance xs from the substrate's leading edge varies, hs is instead the constant in the transport coefficient hs/ps or hs/√xs; at fixed precursor mole fraction the outer density is cs·ps. All variables are positive.
-/

open Real

namespace GainFromNaclInTheGrowth

/-- With surface reaction and gas transport as resistances in series, the salted flux divided by the salt-free flux is ss(1 + ks/hs)/(1 + ss·ks/hs), independent of the precursor density cs. -/
theorem gain_from_series_resistances (ks hs cs ss : ℝ) (hks : 0 < ks) (hhs : 0 < hs) (hcs : 0 < cs) (hss : 0 < ss) :
    cs / (1 / (ss * ks) + 1 / hs) / (cs / (1 / ks + 1 / hs)) = ss * (1 + ks / hs) / (1 + ss * ks / hs) := by
  field_simp

/-- The gas share of the resistance with salt, divided by the gas share without salt, equals the gain. -/
theorem gain_eq_ratio_of_gas_shares (ss ds : ℝ) (hss : 0 < ss) (hds : 0 < ds) :
    ss * ds / (1 + ss * ds) / (ds / (1 + ds)) = ss * (1 + ds) / (1 + ss * ds) := by
  field_simp

/-- The ceiling 1 + 1/ds exceeds the gain by (1 + ds)/(ds(1 + ss·ds)). -/
theorem ceiling_minus_gain (ss ds : ℝ) (hss : 0 < ss) (hds : 0 < ds) :
    1 + 1 / ds - ss * (1 + ds) / (1 + ss * ds) = (1 + ds) / (ds * (1 + ss * ds)) := by
  field_simp
  ring

/-- The salt factor ss minus the gain equals ss(ss − 1)·ds/(1 + ss·ds). -/
theorem salt_factor_minus_gain (ss ds : ℝ) (hss : 0 < ss) (hds : 0 < ds) :
    ss - ss * (1 + ds) / (1 + ss * ds) = ss * (ss - 1) * ds / (1 + ss * ds) := by
  field_simp
  ring

/-- At fixed Damköhler number, the logarithmic slope of the gain with respect to the salt factor is one minus the gas share of the resistance with salt. -/
theorem gain_log_slope_in_salt_factor (ss ds : ℝ) (hss : 0 < ss) (hds : 0 < ds) :
    ss * deriv (fun ss ↦ log (ss * (1 + ds) / (1 + ss * ds))) ss = 1 - ss * ds / (1 + ss * ds) := by
  have hder : HasDerivAt (fun ss ↦ log (ss * (1 + ds) / (1 + ss * ds))) _ ss :=
    (((hasDerivAt_id' _).mul_const (1 + ds)).fun_div (((hasDerivAt_id' _).mul_const ds).const_add 1) (by positivity)).log (by positivity)
  rw [hder.deriv]
  field_simp

/-- At fixed salt factor, the logarithmic slope of the gain with respect to the Damköhler number is the gas share of the resistance without salt minus the gas share with salt. -/
theorem gain_log_slope_in_damkohler_number (ss ds : ℝ) (hss : 0 < ss) (hds : 0 < ds) :
    ds * deriv (fun ds ↦ log (ss * (1 + ds) / (1 + ss * ds))) ds = -(ss * ds / (1 + ss * ds) - ds / (1 + ds)) := by
  have hder : HasDerivAt (fun ds ↦ log (ss * (1 + ds) / (1 + ss * ds))) _ ds :=
    ((((hasDerivAt_id' _).const_add 1).const_mul ss).fun_div (((hasDerivAt_id' _).const_mul ss).const_add 1) (by positivity)).log (by positivity)
  rw [hder.deriv]
  field_simp
  ring

/-- The gas share of the resistance with salt minus the gas share without salt equals (ss − 1)/(1 + ss + ss·ds + 1/ds). -/
theorem difference_of_gas_shares (ss ds : ℝ) (hss : 0 < ss) (hds : 0 < ds) :
    ss * ds / (1 + ss * ds) - ds / (1 + ds) = (ss - 1) / (1 + ss + ss * ds + 1 / ds) := by
  field_simp
  ring

/-- With transport coefficient hs/ps and fixed outer precursor density cs, the logarithmic slope of the salted flux with respect to pressure is minus the gas share of the resistance with salt. Here the Damköhler number is ks·ps/hs. -/
theorem salted_flux_log_slope_in_pressure_at_fixed_density (ks hs cs ss ps : ℝ) (hks : 0 < ks) (hhs : 0 < hs) (hcs : 0 < cs) (hss : 0 < ss)
    (hps : 0 < ps) :
    ps * deriv (fun ps ↦ log (cs / (1 / (ss * ks) + ps / hs))) ps = (-(ss * ks * ps / hs)) / (1 + ss * ks * ps / hs) := by
  have hder : HasDerivAt (fun ps ↦ log (cs / (1 / (ss * ks) + ps / hs))) _ ps :=
    ((hasDerivAt_const _ cs).fun_div (((hasDerivAt_id' _).div_const hs).const_add (1 / (ss * ks))) (by positivity)).log (by positivity)
  rw [hder.deriv]
  field_simp
  ring

/-- With transport coefficient hs/ps and outer precursor density cs·ps, the logarithmic slope of the salted flux with respect to pressure is one minus the gas share of the resistance with salt. Here the Damköhler number is ks·ps/hs. -/
theorem salted_flux_log_slope_in_pressure_at_fixed_mole_fraction (ks hs cs ss ps : ℝ) (hks : 0 < ks) (hhs : 0 < hs) (hcs : 0 < cs) (hss : 0 < ss)
    (hps : 0 < ps) :
    ps * deriv (fun ps ↦ log (cs * ps / (1 / (ss * ks) + ps / hs))) ps = 1 - ss * ks * ps / hs / (1 + ss * ks * ps / hs) := by
  have hder : HasDerivAt (fun ps ↦ log (cs * ps / (1 / (ss * ks) + ps / hs))) _ ps :=
    (((hasDerivAt_id' _).const_mul cs).fun_div (((hasDerivAt_id' _).div_const hs).const_add (1 / (ss * ks))) (by positivity)).log (by positivity)
  rw [hder.deriv]
  field_simp

/-- With transport coefficient hs/√xs and fixed outer precursor density cs, the logarithmic slope of the salted flux with respect to the distance xs is minus half the gas share of the resistance with salt. Here the Damköhler number is ks·√xs/hs. -/
theorem salted_flux_log_slope_in_downstream_distance (ks hs cs ss xs : ℝ) (hks : 0 < ks) (hhs : 0 < hs) (hcs : 0 < cs) (hss : 0 < ss)
    (hxs : 0 < xs) :
    xs * deriv (fun xs ↦ log (cs / (1 / (ss * ks) + √xs / hs))) xs = (-(1 / 2)) * (ss * ks * √xs / hs) / (1 + ss * ks * √xs / hs) := by
  have hder : HasDerivAt (fun xs ↦ log (cs / (1 / (ss * ks) + √xs / hs))) _ xs :=
    ((hasDerivAt_const _ cs).fun_div ((((hasDerivAt_id' _).sqrt (by positivity)).div_const hs).const_add (1 / (ss * ks))) (by positivity)).log (by positivity)
  rw [hder.deriv]
  field_simp
  rw [Real.sq_sqrt (by positivity)]
  ring

end GainFromNaclInTheGrowth
